import Mathlib

/-!
# Ideal snap-off of a p-i-n diode: initial values, voltage limit and drift-layer capacitance

A p-i-n diode turns off in a lossless loop with supply voltage vr, inductance Ls and constant capacitance Cs across the junction. At t = 0 its plasma current stops abruptly, at reverse voltage v0 and reverse current i0. The loop then oscillates with angular frequency ω = 1/√(Ls·Cs) and characteristic impedance Z = √(Ls/Cs). The peak voltage must not exceed a limit vl.

The drift layer is one-dimensional and fully depleted, with thickness Wd, area Sa, permittivity ep and uniform charge density rho (elementary charge times donor density); x is the distance from the p⁺ anode. At reverse voltage vv and built-in voltage Vb, the field directed from cathode to anode is E(x) = (vv + Vb)/Wd + (rho/ep)(Wd/2 − x). The anode carries the charge −Q, where Q = ep·Sa·E(0). All variables are taken positive.
-/

open Real

namespace IdealSnapOffOfAP

/-- The voltage waveform vr + (v0 − vr)·cos ωt + Z·i0·sin ωt equals v0 at t = 0. -/
theorem voltage_waveform_starts_at_snap_off_voltage (Ls Cs vr v0 i0 : ℝ) (hLs : 0 < Ls) (hCs : 0 < Cs) (hvr : 0 < vr) (hv0 : 0 < v0)
    (hi0 : 0 < i0) :
    vr + (v0 - vr) * cos (1 / √(Ls * Cs) * 0) + √(Ls / Cs) * i0 * sin (1 / √(Ls * Cs) * 0) = v0 := by
  norm_num

/-- The current waveform i0·cos ωt − ((v0 − vr)/Z)·sin ωt equals i0 at t = 0. -/
theorem current_waveform_starts_at_snap_off_current (Ls Cs vr v0 i0 : ℝ) (hLs : 0 < Ls) (hCs : 0 < Cs) (hvr : 0 < vr) (hv0 : 0 < v0)
    (hi0 : 0 < i0) :
    i0 * cos (1 / √(Ls * Cs) * 0) - (v0 - vr) / √(Ls / Cs) * sin (1 / √(Ls * Cs) * 0) = i0 := by
  norm_num

/-- The squared distance of the voltage limit from the supply voltage, minus that of the snap-off voltage, factors as (vl − v0)(vl + v0 − 2·vr). -/
theorem voltage_limit_difference_of_squares (vr v0 vl : ℝ) (hvr : 0 < vr) (hv0 : 0 < v0) (hvl : 0 < vl) :
    (vl - vr) ^ 2 - (v0 - vr) ^ 2 = (vl - v0) * (vl + v0 - 2 * vr) := by
  ring

/-- The derivative of the field E with respect to x is −rho/ep, as Gauss's law requires for the component directed toward decreasing x. -/
theorem drift_field_slope_eq_neg_charge_density_div_permittivity (x vv Wd rho ep Vb : ℝ) (hx : 0 < x) (hvv : 0 < vv) (hWd : 0 < Wd) (hrho : 0 < rho)
    (hep : 0 < ep) (hVb : 0 < Vb) :
    deriv (fun x ↦ (vv + Vb) / Wd + rho / ep * (Wd / 2 - x)) x = (-rho) / ep := by
  have hder : HasDerivAt (fun x ↦ (vv + Vb) / Wd + rho / ep * (Wd / 2 - x)) _ x :=
    (((hasDerivAt_id' _).const_sub (Wd / 2)).const_mul (rho / ep)).const_add ((vv + Vb) / Wd)
  rw [hder.deriv]
  ring

/-- The field at the n⁺ side, x = Wd, equals (vv − V_PT)/Wd, where V_PT = rho·Wd²/(2·ep) − Vb is the punch-through voltage. -/
theorem cathode_field_eq_excess_over_punch_through_div_thickness (vv Wd rho ep Vb : ℝ) (hvv : 0 < vv) (hWd : 0 < Wd) (hrho : 0 < rho) (hep : 0 < ep)
    (hVb : 0 < Vb) :
    (vv + Vb) / Wd + rho / ep * (Wd / 2 - Wd) = (vv - (rho * Wd ^ 2 / (2 * ep) - Vb)) / Wd := by
  field_simp
  ring

/-- The charge Q = ep·Sa·E(0) is the sum of the parallel-plate term ep·Sa·(vv + Vb)/Wd and half the donor charge of the drift layer, rho·Sa·Wd/2. -/
theorem junction_charge_eq_plate_charge_add_half_donor_charge (vv Wd rho ep Vb Sa : ℝ) (hvv : 0 < vv) (hWd : 0 < Wd) (hrho : 0 < rho) (hep : 0 < ep)
    (hVb : 0 < Vb) (hSa : 0 < Sa) :
    ep * Sa * ((vv + Vb) / Wd + rho / ep * (Wd / 2 - 0)) = ep * Sa * (vv + Vb) / Wd + rho * Sa * Wd / 2 := by
  field_simp
  ring

/-- The junction capacitance of the fully depleted layer, the derivative of Q with respect to the reverse voltage vv, equals ep·Sa/Wd and thus does not depend on vv. -/
theorem junction_capacitance_eq_parallel_plate_value (vv Wd rho ep Vb Sa : ℝ) (hvv : 0 < vv) (hWd : 0 < Wd) (hrho : 0 < rho) (hep : 0 < ep)
    (hVb : 0 < Vb) (hSa : 0 < Sa) :
    deriv (fun vv ↦ ep * Sa * ((vv + Vb) / Wd + rho / ep * (Wd / 2 - 0))) vv = ep * Sa / Wd := by
  have hder : HasDerivAt (fun vv ↦ ep * Sa * ((vv + Vb) / Wd + rho / ep * (Wd / 2 - 0))) _ vv :=
    ((((hasDerivAt_id' _).add_const Vb).div_const Wd).add_const (rho / ep * (Wd / 2 - 0))).const_mul (ep * Sa)
  rw [hder.deriv]
  ring

end IdealSnapOffOfAP
